import Mathlib

/-!
# Algebraic steps in the low-energy part of the hydrogenic Lamb shift

An electron of mass m, bound in an nS state of the Coulomb potential V, emits and reabsorbs a virtual photon with momentum k below a cutoff. The level shift is treated in second-order perturbation theory and the dipole approximation, with ħ = c = 1. The photon has energy ω = √(k² + λ²), where λ is an auxiliary mass, zero for the real photon.

The symbol za denotes the fine-structure constant α = e²/(4π), without a factor of the nuclear charge. Om is the excitation energy Ω of an intermediate state above the nS level, here taken positive. Mass renormalization subtracts the free-electron term 1/ω from 1/(Ω + ω). For λ far above the binding energy, the shift in units of α⟨∇²V⟩/(3πm²) is the integral of (3v² − v⁴)/(2(1 − v²)) over the photon velocity v = k/ω.
-/

open Real

namespace AlgebraicStepsInTheLowEnergy

/-- The squared charge e² = 4πα times the full solid angle 4π, divided by the (2π)³ of the momentum measure and the 2 of the photon normalization 2ω, equals α/π. -/
theorem photon_integral_prefactor_eq_alpha_over_pi (za : ℝ) (hza : 0 < za) :
    4 * π * za * 4 * π / ((2 * π) ^ 3 * 2) = za / π := by
  field_simp
  ring

/-- For a massless photon of energy k > 0 and an excitation energy Ω > 0, subtracting the free-electron term 1/k from 1/(Ω + k) leaves −Ω/(k(Ω + k)). -/
theorem energy_denominator_minus_free_electron_term (k Om : ℝ) (hk : 0 < k) (hOm : 0 < Om) :
    1 / (Om + k) - 1 / k = (-Om) / (k * (Om + k)) := by
  field_simp
  ring

/-- For a photon velocity v > 0 with v² ≠ 1, the integrand (3v² − v⁴)/(2(1 − v²)) of the massive-photon shift equals 1/(1 − v²) − 1 + v²/2. -/
theorem massive_photon_integrand_decomposition (v : ℝ) (hv : 0 < v) (hne : 2 * (1 - v ^ 2) ≠ 0) (hne1 : 1 - v ^ 2 ≠ 0) :
    (3 * v ^ 2 - v ^ 4) / (2 * (1 - v ^ 2)) = 1 / (1 - v ^ 2) - 1 + v ^ 2 / 2 := by
  field_simp
  ring

end AlgebraicStepsInTheLowEnergy
